import Mathlib

/-!
# Reverse conduction through the channel of a GaN transistor

A GaN transistor without a body diode carries a reverse current i > 0 from source to drain through its channel. Assume a quasi-static gradual channel, constant mobility μ and threshold Vth, no gate current, and ohmic access resistances rd (drain) and rs (source). Here u = Vth − VGS, with VGS the gate-source voltage, and k = μCW/L, with C the gate capacitance per area, W the channel width and L its length. The source-end overdrive is b = i·rs − u, and the model gives the source-drain voltage

VSD = u + i·rd + √(2i/k + max(b, 0)²).

Saturation means i·rs ≤ u. The dimensionless current is x = 2i/(k·u²), and the dimensionless source resistance is σ = k·u·rs/2. The theorems take k, i, u, rd and rs to be positive.
-/

open Real

namespace ReverseConductionThroughTheChannelOf

/-- The product σx of the dimensionless source resistance and the dimensionless current equals i·rs/u, the voltage drop across the source resistance divided by u. -/
theorem sigma_mul_x_eq_source_drop_div_u (k i u rs : ℝ) (hk : 0 < k) (hi : 0 < i) (hu : 0 < u) (hrs : 0 < rs) :
    k * u * rs / 2 * (2 * i / (k * u ^ 2)) = i * rs / u := by
  field_simp

/-- At fixed i, k, rd and rs, the expression u + i·rd + √(2i/k + b²) with b = i·rs − u, which is the source-drain voltage beyond saturation (b > 0), has derivative 1 − b/√(b² + 2i/k) with respect to u. -/
theorem deriv_unsaturated_source_drain_voltage_wrt_u (k i u rd rs : ℝ) (hk : 0 < k) (hi : 0 < i) (hu : 0 < u) (hrd : 0 < rd) (hrs : 0 < rs)
    (hne : √((i * rs - u) ^ 2 + 2 * i / k) ≠ 0) :
    deriv (fun u ↦ u + i * rd + √(2 * i / k + (i * rs - u) ^ 2)) u = 1 - (i * rs - u) / √((i * rs - u) ^ 2 + 2 * i / k) := by
  have hder : HasDerivAt (fun u ↦ u + i * rd + √(2 * i / k + (i * rs - u) ^ 2)) _ u :=
    ((hasDerivAt_id' _).add_const (i * rd)).fun_add (((((hasDerivAt_id' _).const_sub (i * rs)).fun_pow 2).const_add (2 * i / k)).sqrt (by positivity))
  rw [hder.deriv]
  ring

end ReverseConductionThroughTheChannelOf
